import Mathlib

/-!
# Stepwise removal of a chlorinated WSe₂ trilayer by Ne⁺ ions

The chlorinated top Se–W–Se trilayer of a WSe₂ crystal is exposed to Ne⁺ ions arriving independently and uniformly at random. The three atoms of one formula unit form a column. In the model they leave in order from the top, at most one per ion, and are not redeposited. A fluence increment dF removes the uppermost remaining atom with probability s dF, with the same cross-section s for all three steps, independently of history and neighbours.

The variable g = sF is the reduced fluence, where F is the number of incident ions per unit area. The fractions of columns that have lost zero, one and two atoms are p₀ = exp(−g), p₁ = g exp(−g) and p₂ = g² exp(−g)/2. The cleared fraction, having lost all three, is P = 1 − exp(−g)(1 + g + g²/2).
-/

open Real

namespace StepwiseRemovalOfAChlorinatedWse

/-- For g > 0, the fraction of intact columns, p₀ = exp(−g), satisfies dp₀/dg = −p₀. -/
theorem intact_fraction_satisfies_rate_equation (g : ℝ) (hg : 0 < g) :
    deriv (fun g ↦ exp (-g)) g = -exp (-g) := by
  have hder : HasDerivAt (fun g ↦ exp (-g)) _ g :=
    (hasDerivAt_id' _).fun_neg.exp
  rw [hder.deriv]
  ring

/-- For g > 0, the fraction of columns that have lost one atom, p₁ = g exp(−g), satisfies dp₁/dg = p₀ − p₁. -/
theorem one_atom_lost_fraction_satisfies_rate_equation (g : ℝ) (hg : 0 < g) :
    deriv (fun g ↦ g * exp (-g)) g = exp (-g) - g * exp (-g) := by
  have hder : HasDerivAt (fun g ↦ g * exp (-g)) _ g :=
    (hasDerivAt_id' _).fun_mul (hasDerivAt_id' _).fun_neg.exp
  rw [hder.deriv]
  ring

/-- For g > 0, the fraction of columns that have lost two atoms, p₂ = g² exp(−g)/2, satisfies dp₂/dg = p₁ − p₂. -/
theorem two_atoms_lost_fraction_satisfies_rate_equation (g : ℝ) (hg : 0 < g) :
    deriv (fun g ↦ g ^ 2 * exp (-g) / 2) g = g * exp (-g) - g ^ 2 * exp (-g) / 2 := by
  have hder : HasDerivAt (fun g ↦ g ^ 2 * exp (-g) / 2) _ g :=
    (((hasDerivAt_id' _).fun_pow 2).fun_mul (hasDerivAt_id' _).fun_neg.exp).div_const 2
  rw [hder.deriv]
  ring

/-- For g > 0, the mean number of atoms removed per column, p₁ + 2p₂ + 3P, equals 3 − exp(−g)(3 + 2g + g²/2). -/
theorem mean_atoms_removed_per_column_closed_form (g : ℝ) (hg : 0 < g) :
    g * exp (-g) + 2 * g ^ 2 * exp (-g) / 2 + 3 * (1 - exp (-g) * (1 + g + g ^ 2 / 2)) = 3 - exp (-g) * (3 + 2 * g + g ^ 2 / 2) := by
  ring

end StepwiseRemovalOfAChlorinatedWse
